import Mathlib

/-!
# Breathing motion of a two-electron ion: Lagrangian, energy and turning radii

Two electrons around a fixed nucleus of charge Zv, as in Li⁺, share the orbital φ = (πx³)^(−1/2)·exp(−r/x + i·b·r²), in atomic units. The length x has time derivative xd; the phase coefficient b has time derivative bd. The Lagrangian is 2⟨φ|i∂ₜφ⟩ − E, with energy E = 2⟨φ|h|φ⟩ + lv·E_H. Here h is kinetic energy plus nuclear attraction, and lv weights the Hartree energy E_H (1/2 in Hartree–Fock theory). The equilibrium value of the orbital exponent 1/x is z = Zv − 5·lv/8, and ep is the relative amplitude of its oscillation after release from rest at z(1−ep).

Taken as given are ⟨φ|i∂ₜφ⟩ = −3·bd·x², ⟨φ|h|φ⟩ = 1/(2x²) + 6b²x² − Zv/x, E_H = 5/(4x), the relation b = xd/(2x) from varying b, and the mean radii 3/(2z(1−ep)) and 3/(2z(1+ep)) at the turning points.
-/

open Real

namespace BreathingMotionOfATwoElectron

/-- With the given orbital integrals inserted, the Lagrangian equals −6·bd·x² − 12b²x² − 1/x² + 2(Zv − 5·lv/8)/x. The nuclear charge and the Hartree weight enter only through the screened charge Zv − 5·lv/8. -/
theorem lagrangian_in_terms_of_screened_charge (x lv Zv b bd : ℝ) (hx : 0 < x) (hlv : 0 < lv) (hZv : 0 < Zv) :
    2 * ((-3) * bd * x ^ 2) - 2 * (1 / (2 * x ^ 2) + 6 * b ^ 2 * x ^ 2 - Zv / x) - lv * 5 / (4 * x) = (-6) * bd * x ^ 2 - 12 * b ^ 2 * x ^ 2 - 1 / x ^ 2 + 2 * (Zv - 5 * lv / 8) / x := by
  ring

/-- With b = xd/(2x), the energy 12b²x² + 1/x² − 2z/x equals 3·xd² + (1/x − z)² − z². -/
theorem breathing_energy_as_sum_of_squares_minus_constant (x z xd : ℝ) (hx : 0 < x) (hz : 0 < z) :
    12 * (xd / (2 * x)) ^ 2 * x ^ 2 + 1 / x ^ 2 - 2 * z / x = 3 * xd ^ 2 + (1 / x - z) ^ 2 - z ^ 2 := by
  field_simp
  ring

/-- For positive ep ≠ 1, three quarters of the sum of the reciprocals of the turning radii 3/(2z(1−ep)) and 3/(2z(1+ep)) equals the equilibrium exponent z, independently of the amplitude ep. -/
theorem equilibrium_exponent_from_reciprocal_turning_radii (z ep : ℝ) (hz : 0 < z) (hep : 0 < ep) (hne : 3 / (2 * z * (1 - ep)) ≠ 0)
    (hne1 : 2 * z * (1 - ep) ≠ 0) :
    3 / 4 * (1 / (3 / (2 * z * (1 - ep))) + 1 / (3 / (2 * z * (1 + ep)))) = z := by
  field_simp
  ring

end BreathingMotionOfATwoElectron
